import Mathlib

/-!
# Surface displacement and stress beside a via with thermal misfit

A long cylindrical via of radius a is bonded into an elastic half-space and ends flush with its traction-free surface. Both materials have Young's modulus Y and Poisson's ratio nu. The via's thermal strain exceeds that of the substrate by ee, taken positive here. At distance r from the via's axis, outside the via, the radial surface displacement ut is the sum of two parts, whose formulas are premises. The part udeep is the displacement found far below the surface. The part ucorr is caused by the uniform pressure q = −Y·ee/(1 − nu) on the via's mouth, which cancels the axial stress of the deep field there. The pressure q is positive when it pushes into the material. Displacements are positive outwards and measured from the freely expanded substrate; tensile stress is positive.
-/

open Real

namespace SurfaceDisplacementAndStressBesideA

/-- The deep displacement and the correction from the pressure on the via's mouth add up to the radial surface displacement (1 + nu)·ee·a²/r. -/
theorem surface_radial_displacement (Y ee a r nu q ucorr udeep ut : ℝ) (hY : 0 < Y) (hee : 0 < ee) (ha : 0 < a) (hr : 0 < r)
    (hnu : 0 < nu) (hne : 1 - nu ≠ 0) (hne1 : 2 * (1 - nu) * r ≠ 0)
    (eq : q = (-Y) * ee / (1 - nu))
    (eucorr : ucorr = (-(1 - 2 * nu)) * (1 + nu) * q * a ^ 2 / (2 * Y * r))
    (eudeep : udeep = (1 + nu) * ee * a ^ 2 / (2 * (1 - nu) * r)) (eut : ut = udeep + ucorr) :
    ut = (1 + nu) * ee * a ^ 2 / r := by
  subst eut eudeep eucorr eq
  field_simp
  ring

/-- With the strains of the total surface displacement, the plane-stress form of Hooke's law gives the radial stress −Y·ee·a²/r². -/
theorem surface_radial_stress (Y ee a r nu q ucorr udeep ut : ℝ) (hY : 0 < Y) (hee : 0 < ee) (ha : 0 < a) (hr : 0 < r)
    (hnu : 0 < nu) (hne : 1 - nu ≠ 0) (hne1 : 2 * (1 - nu) * r ≠ 0) (hne2 : 1 - nu ^ 2 ≠ 0)
    (eq : q = (-Y) * ee / (1 - nu))
    (eucorr : ucorr = (-(1 - 2 * nu)) * (1 + nu) * q * a ^ 2 / (2 * Y * r))
    (eudeep : udeep = (1 + nu) * ee * a ^ 2 / (2 * (1 - nu) * r)) (eut : ut = udeep + ucorr) :
    Y / (1 - nu ^ 2) * (deriv (fun r ↦ (1 + nu) * ee * a ^ 2 / (2 * (1 - nu) * r) + (-(1 - 2 * nu)) * (1 + nu) * ((-Y) * ee / (1 - nu)) * a ^ 2 / (2 * Y * r)) r + nu * ut / r) = (-Y) * ee * a ^ 2 / r ^ 2 := by
  subst eut eudeep eucorr eq
  have hder : HasDerivAt (fun r ↦ (1 + nu) * ee * a ^ 2 / (2 * (1 - nu) * r) + (-(1 - 2 * nu)) * (1 + nu) * ((-Y) * ee / (1 - nu)) * a ^ 2 / (2 * Y * r)) _ r :=
    ((hasDerivAt_const _ ((1 + nu) * ee * a ^ 2)).fun_div ((hasDerivAt_id' _).const_mul (2 * (1 - nu))) hne1).fun_add ((hasDerivAt_const _ ((-(1 - 2 * nu)) * (1 + nu) * ((-Y) * ee / (1 - nu)) * a ^ 2)).fun_div ((hasDerivAt_id' _).const_mul (2 * Y)) (by positivity))
  rw [hder.deriv]
  field_simp
  ring

/-- With the strains of the total surface displacement, the plane-stress form of Hooke's law gives the hoop stress Y·ee·a²/r². -/
theorem surface_hoop_stress (Y ee a r nu q ucorr udeep ut : ℝ) (hY : 0 < Y) (hee : 0 < ee) (ha : 0 < a) (hr : 0 < r)
    (hnu : 0 < nu) (hne : 1 - nu ≠ 0) (hne1 : 2 * (1 - nu) * r ≠ 0) (hne2 : 1 - nu ^ 2 ≠ 0)
    (eq : q = (-Y) * ee / (1 - nu))
    (eucorr : ucorr = (-(1 - 2 * nu)) * (1 + nu) * q * a ^ 2 / (2 * Y * r))
    (eudeep : udeep = (1 + nu) * ee * a ^ 2 / (2 * (1 - nu) * r)) (eut : ut = udeep + ucorr) :
    Y / (1 - nu ^ 2) * (ut / r + nu * deriv (fun r ↦ (1 + nu) * ee * a ^ 2 / (2 * (1 - nu) * r) + (-(1 - 2 * nu)) * (1 + nu) * ((-Y) * ee / (1 - nu)) * a ^ 2 / (2 * Y * r)) r) = Y * ee * a ^ 2 / r ^ 2 := by
  subst eut eudeep eucorr eq
  have hder : HasDerivAt (fun r ↦ (1 + nu) * ee * a ^ 2 / (2 * (1 - nu) * r) + (-(1 - 2 * nu)) * (1 + nu) * ((-Y) * ee / (1 - nu)) * a ^ 2 / (2 * Y * r)) _ r :=
    ((hasDerivAt_const _ ((1 + nu) * ee * a ^ 2)).fun_div ((hasDerivAt_id' _).const_mul (2 * (1 - nu))) hne1).fun_add ((hasDerivAt_const _ ((-(1 - 2 * nu)) * (1 + nu) * ((-Y) * ee / (1 - nu)) * a ^ 2)).fun_div ((hasDerivAt_id' _).const_mul (2 * Y)) (by positivity))
  rw [hder.deriv]
  field_simp
  ring

end SurfaceDisplacementAndStressBesideA
